import Mathlib

/-!
# Thickness law for a migrating liquid zone with interface kinetics

A liquid Al–Si zone of thickness w migrates steadily at speed v through pure silicon, with Fickian diffusion (coefficient D), liquid temperature gradient Gr, a straight liquidus of slope −m, and face speeds equal to KD (dissolution) or KG (growth) times the departure from liquidus composition. Compositions are aluminium fractions: cs on the liquidus at mid-plane temperature, prof at distance z from the cold face, c0 at that face or, in the error formula, the zone average. Del is the liquidus composition difference across the zone, vI the diffusion-limited speed, el the kinetic length. Replacing the average by cs gives the thickness law vlaw = vI·w/(w+el). Further, y is 1/w; vline is a speed whose reciprocal is linear in 1/w with slope Bs; vc is the speed of a circular cross-section of radius a; Gs is the solid's temperature gradient; t is time.
-/

open Real

namespace ThicknessLawForAMigratingLiquid

/-- For the profile prof = c0·exp(−v·z/D), D times its derivative in z equals −v·prof. The diffusive and convective aluminium fluxes thus cancel in the frame of the zone. -/
theorem exponential_profile_has_zero_aluminium_flux (z D v c0 prof : ℝ) (hz : 0 < z) (hD : 0 < D) (hv : 0 < v) (hc0 : 0 < c0)
    (eprof : prof = c0 * exp ((-v) * z / D)) :
    D * deriv (fun z ↦ c0 * exp ((-v) * z / D)) z = (-v) * prof := by
  subst eprof
  have hder : HasDerivAt (fun z ↦ c0 * exp ((-v) * z / D)) _ z :=
    (((hasDerivAt_id' _).const_mul (-v)).div_const D).exp.const_mul c0
  rw [hder.deriv]
  field_simp

/-- Relative to the speed Del/(1/KG + c0·w/D + 1/KD) of growth, diffusion and dissolution in series, with c0 the average aluminium fraction, vlaw deviates by ((c0 − cs)/cs)·w/(w + el). -/
theorem relative_error_of_thickness_law (w D c0 cs KD KG Gr m Del el vI vlaw : ℝ) (hw : 0 < w) (hD : 0 < D) (hc0 : 0 < c0)
    (hcs : 0 < cs) (hKD : 0 < KD) (hKG : 0 < KG) (hGr : 0 < Gr) (hm : 0 < m)
    (eDel : Del = Gr * w / m) (eel : el = D * (1 / (cs * KD) + 1 / (cs * KG)))
    (evI : vI = D * Gr / (m * cs)) (evlaw : vlaw = vI * w / (w + el)) :
    vlaw / (Del / (1 / KG + c0 * w / D + 1 / KD)) - 1 = (c0 - cs) / cs * w / (w + el) := by
  subst evlaw evI eel eDel
  field_simp
  ring

/-- The liquidus composition difference across the zone, divided by cs, equals the Péclet number vI·w/D formed with the diffusion-limited speed. -/
theorem relative_driving_force_eq_peclet_number (w D cs Gr m Del vI : ℝ) (hw : 0 < w) (hD : 0 < D) (hcs : 0 < cs) (hGr : 0 < Gr)
    (hm : 0 < m) (eDel : Del = Gr * w / m) (evI : vI = D * Gr / (m * cs)) :
    Del / cs = vI * w / D := by
  subst evI eDel
  field_simp

/-- The derivative of the thickness-law speed with respect to w is vI·el/(w + el)². -/
theorem derivative_of_speed_with_thickness (w D cs KD KG Gr m el vI : ℝ) (hw : 0 < w) (hD : 0 < D) (hcs : 0 < cs) (hKD : 0 < KD)
    (hKG : 0 < KG) (hGr : 0 < Gr) (hm : 0 < m)
    (eel : el = D * (1 / (cs * KD) + 1 / (cs * KG))) (evI : vI = D * Gr / (m * cs)) :
    deriv (fun w ↦ D * Gr / (m * cs) * w / (w + D * (1 / (cs * KD) + 1 / (cs * KG)))) w = vI * el / (w + el) ^ 2 := by
  subst evI eel
  have hder : HasDerivAt (fun w ↦ D * Gr / (m * cs) * w / (w + D * (1 / (cs * KD) + 1 / (cs * KG)))) _ w :=
    ((hasDerivAt_id' _).const_mul (D * Gr / (m * cs))).fun_div ((hasDerivAt_id' _).add_const (D * (1 / (cs * KD) + 1 / (cs * KG)))) (by positivity)
  rw [hder.deriv]
  ring

/-- At a thickness equal to the kinetic length el, the thickness law gives half the diffusion-limited speed. -/
theorem half_speed_at_kinetic_length (D cs KD KG Gr m el vI : ℝ) (hD : 0 < D) (hcs : 0 < cs) (hKD : 0 < KD) (hKG : 0 < KG)
    (hGr : 0 < Gr) (hm : 0 < m) (eel : el = D * (1 / (cs * KD) + 1 / (cs * KG)))
    (evI : vI = D * Gr / (m * cs)) :
    D * Gr / (m * cs) * el / (el + D * (1 / (cs * KD) + 1 / (cs * KG))) = vI / 2 := by
  subst evI eel
  field_simp
  ring

/-- The superheating m·vlaw/KD of the hot face and the undercooling m·vlaw/KG of the cold face together make up the fraction el/(w + el) of the temperature difference Gr·w across the zone. -/
theorem faces_share_of_temperature_difference (w D cs KD KG Gr m el vI vlaw : ℝ) (hw : 0 < w) (hD : 0 < D) (hcs : 0 < cs)
    (hKD : 0 < KD) (hKG : 0 < KG) (hGr : 0 < Gr) (hm : 0 < m)
    (eel : el = D * (1 / (cs * KD) + 1 / (cs * KG))) (evI : vI = D * Gr / (m * cs))
    (evlaw : vlaw = vI * w / (w + el)) :
    (m * vlaw / KD + m * vlaw / KG) / (Gr * w) = el / (w + el) := by
  subst evlaw evI eel
  field_simp

/-- Under the thickness law, the reciprocal speed is a straight line in y = 1/w, with intercept 1/vI and slope el/vI. -/
theorem reciprocal_speed_linear_in_reciprocal_thickness (D cs KD KG Gr m y el vI : ℝ) (hD : 0 < D) (hcs : 0 < cs) (hKD : 0 < KD) (hKG : 0 < KG)
    (hGr : 0 < Gr) (hm : 0 < m) (hy : 0 < y) (eel : el = D * (1 / (cs * KD) + 1 / (cs * KG)))
    (evI : vI = D * Gr / (m * cs)) :
    1 / (D * Gr / (m * cs) * (1 / y) / (1 / y + D * (1 / (cs * KD) + 1 / (cs * KG)))) = 1 / vI + el * y / vI := by
  subst evI eel
  field_simp

/-- If 1/vline = 1/vI + Bs/w, the summed composition departure at the faces, taken as Del minus the diffusive drop cs·vline·w/D, equals (cs·Bs·vI/D)·vline. -/
theorem straight_line_gives_face_departure_proportional_to_speed (w D cs Gr m Bs Del vI vline : ℝ) (hw : 0 < w) (hD : 0 < D) (hcs : 0 < cs) (hGr : 0 < Gr)
    (hm : 0 < m) (hBs : 0 < Bs) (eDel : Del = Gr * w / m) (evI : vI = D * Gr / (m * cs))
    (evline : vline = 1 / (1 / vI + Bs / w)) :
    Del - cs * vline * w / D = cs * Bs * vI * vline / D := by
  subst evline evI eDel
  field_simp
  ring

/-- With the same coefficient KD at both faces and the diameter 2a as thickness, the thickness law equals the expression vc = vI·a/(a + D/(cs·KD)) for a circular cross-section. -/
theorem circular_zone_speed_is_thickness_law_at_diameter (D cs KD Gr m a vI vc : ℝ) (hD : 0 < D) (hcs : 0 < cs) (hKD : 0 < KD) (hGr : 0 < Gr)
    (hm : 0 < m) (ha : 0 < a) (evI : vI = D * Gr / (m * cs))
    (evc : vc = vI * a / (a + D / (cs * KD))) :
    D * Gr / (m * cs) * (2 * a) / (2 * a + D * (1 / (cs * KD) + 1 / (cs * KD))) = vc := by
  subst evc evI
  field_simp
  ring

/-- Let the aluminium fraction fall as cs − Gs·v·t/m at fixed aluminium content, so that the thickness is cs·w/(cs − Gs·v·t/m). Its time derivative at t = 0, divided by v, equals (Del/cs)·Gs/Gr. -/
theorem thickening_per_distance_travelled (w v cs Gr m Gs Del : ℝ) (hw : 0 < w) (hv : 0 < v) (hcs : 0 < cs) (hGr : 0 < Gr)
    (hm : 0 < m) (hGs : 0 < Gs) (hne : cs - Gs * v * 0 / m ≠ 0) (eDel : Del = Gr * w / m) :
    deriv (fun t ↦ cs * w / (cs - Gs * v * t / m)) 0 / v = Del / cs * Gs / Gr := by
  subst eDel
  have hder : HasDerivAt (fun t ↦ cs * w / (cs - Gs * v * t / m)) _ 0 :=
    (hasDerivAt_const _ (cs * w)).fun_div ((((hasDerivAt_id' _).const_mul (Gs * v)).div_const m).const_sub cs) (by positivity)
  rw [hder.deriv]
  field_simp
  ring

end ThicknessLawForAMigratingLiquid
